import Mathlib

/-!
# X-ray fluorescence from a thick sample: take-off angle, self-absorption and concentration law

X-rays of energy E₀, above an element's K edge, excite K fluorescence of energy E_f in a thick, flat, homogeneous sample. With straight rays, Beer–Lambert attenuation and no secondary excitation, the signal is proportional to S = wt/(m0 + g·mf), where g = sa/sb.

Here sa and sb are the sines of the incidence and take-off angles, measured from the surface; m0 and mf are the sample's mass attenuation coefficients at E₀ and E_f; wt is the element's mass fraction times its K-shell photoelectric mass coefficient at E₀. The remainder of the denominator is rest = m0 + g·mf − wt, and ch is the relative fine-structure modulation of wt.

For Zn₁₋ₓMnₓO, xx is x, and sig is the K-shell cross section per Mn atom at E₀. Each of dMn, dZn, dO is that atom's attenuation cross section at E₀ plus g times that at E_f.
-/

open Real

namespace XRayFluorescenceFromAThick

/-- The thick-sample signal factor S equals wt/m0 times sb/(sb + b), with b = mf·sa/m0. The take-off angle enters only through the second factor. -/
theorem signal_factorizes_in_take_off_angle (m0 mf wt sa sb : ℝ) (hm0 : 0 < m0) (hmf : 0 < mf) (hwt : 0 < wt) (hsa : 0 < sa)
    (hsb : 0 < sb) :
    wt / (m0 + mf * sa / sb) = wt / m0 * sb / (sb + mf * sa / m0) := by
  field_simp

/-- If the K absorption wt is multiplied by 1 + ch, with ch > 0 and rest held fixed, the relative change of S = wt/(rest + wt) is (1 − S)·ch/(1 + S·ch). -/
theorem relative_signal_change_from_fine_structure (wt ch rest : ℝ) (hwt : 0 < wt) (hch : 0 < ch) (hrest : 0 < rest) :
    wt * (1 + ch) / (rest + wt * (1 + ch)) / (wt / (rest + wt)) - 1 = (1 - wt / (rest + wt)) * ch / (1 + ch * wt / (rest + wt)) := by
  field_simp
  ring

/-- At fixed rest, wt times the derivative of ln S with respect to wt equals the self-absorption factor 1 − S, where S = wt/(rest + wt). -/
theorem logarithmic_sensitivity_eq_one_sub_signal_factor (wt rest : ℝ) (hwt : 0 < wt) (hrest : 0 < rest) :
    wt * deriv (fun wt ↦ log (wt / (rest + wt))) wt = 1 - wt / (rest + wt) := by
  have hder : HasDerivAt (fun wt ↦ log (wt / (rest + wt))) _ wt :=
    ((hasDerivAt_id' _).fun_div ((hasDerivAt_id' _).const_add rest) (by positivity)).log (by positivity)
  rw [hder.deriv]
  field_simp

/-- For Mn in Zn₁₋ₓMnₓO, the signal factor S = xx·sig/(xx·dMn + (1 − xx)·dZn + dO) equals s·xx/(1 + κ·xx), with s = sig/(dZn + dO) and κ = (dMn − dZn)/(dZn + dO), provided the denominators are nonzero. -/
theorem alloy_signal_concentration_law (xx dMn dZn dO sig : ℝ) (hxx : 0 < xx) (hdMn : 0 < dMn) (hdZn : 0 < dZn) (hdO : 0 < dO)
    (hsig : 0 < sig) (hne : xx * dMn + (1 - xx) * dZn + dO ≠ 0)
    (hne1 : 1 + xx * (dMn - dZn) / (dZn + dO) ≠ 0) :
    xx * sig / (xx * dMn + (1 - xx) * dZn + dO) = sig / (dZn + dO) * xx / (1 + xx * (dMn - dZn) / (dZn + dO)) := by
  grind

end XRayFluorescenceFromAThick
